import Mathlib

/-!
# Thermal stress in a clamped tetragonal grain with an a-axis along the film normal

A linear elastic tetragonal grain has one a-axis along the film normal (axis 1), the other a-axis (2) and the c-axis (3) in the film plane. It is clamped to a flat, isotropically expanding base, and its top surface is free of traction. The stiffnesses C₁₁, C₁₂, C₁₃, C₃₃ are k11, k12, k13, k33. The elastic strains are x along the normal, u along the in-plane a-axis and v along c; xmin is the x at which the normal stress vanishes. w is the elastic energy per volume. K22, K23, K33 are the reduced in-plane stiffnesses at zero normal stress. The linear expansion coefficients are xa and xc for the grain along a and c, and xs for the base; xstar is a particular value of xs. For an isotropic grain, Ey is Young's modulus, nu Poisson's ratio, and i11, i12 are the stiffnesses C₁₁, C₁₂.
-/

open Real

namespace ThermalStressInAClampedTetragonal

/-- The elastic energy per volume is k11/2 times the squared deviation of the normal strain from xmin, plus a quadratic form in the in-plane strains whose coefficients are given by the reduced stiffnesses. -/
theorem elastic_energy_complete_square (k11 k12 k13 k33 x u v K22 K23 K33 w xmin : ℝ) (hk11 : 0 < k11) (hk12 : 0 < k12)
    (hk13 : 0 < k13) (hk33 : 0 < k33) (eK22 : K22 = k11 - k12 ^ 2 / k11)
    (eK23 : K23 = k13 * (1 - k12 / k11)) (eK33 : K33 = k33 - k13 ^ 2 / k11)
    (ew : w = k11 * x ^ 2 / 2 + x * (k12 * u + k13 * v) + k11 * u ^ 2 / 2 + k13 * u * v + k33 * v ^ 2 / 2)
    (exmin : xmin = (-(k12 * u + k13 * v)) / k11) :
    w = k11 * (x - xmin) ^ 2 / 2 + (K22 * u ^ 2 + 2 * K23 * u * v + K33 * v ^ 2) / 2 := by
  subst exmin ew eK33 eK23 eK22
  field_simp
  ring

/-- With the normal strain set to its value at zero normal stress, the derivative of the energy per volume with respect to the in-plane strain u along a is K22 u + K23 v, the stress along a. -/
theorem deriv_relaxed_energy_a_strain (k11 k12 k13 k33 u v K22 K23 : ℝ) (hk11 : 0 < k11) (hk12 : 0 < k12) (hk13 : 0 < k13)
    (hk33 : 0 < k33) (eK22 : K22 = k11 - k12 ^ 2 / k11) (eK23 : K23 = k13 * (1 - k12 / k11)) :
    deriv (fun u ↦ k11 * ((-(k12 * u + k13 * v)) / k11) ^ 2 / 2 + (-(k12 * u + k13 * v)) / k11 * (k12 * u + k13 * v) + k11 * u ^ 2 / 2 + k13 * u * v + k33 * v ^ 2 / 2) u = K22 * u + K23 * v := by
  subst eK23 eK22
  have hder : HasDerivAt (fun u ↦ k11 * ((-(k12 * u + k13 * v)) / k11) ^ 2 / 2 + (-(k12 * u + k13 * v)) / k11 * (k12 * u + k13 * v) + k11 * u ^ 2 / 2 + k13 * u * v + k33 * v ^ 2 / 2) _ u :=
    ((((((((((hasDerivAt_id' _).const_mul k12).add_const (k13 * v)).fun_neg.div_const k11).fun_pow 2).const_mul k11).div_const 2).fun_add (((((hasDerivAt_id' _).const_mul k12).add_const (k13 * v)).fun_neg.div_const k11).fun_mul (((hasDerivAt_id' _).const_mul k12).add_const (k13 * v)))).fun_add ((((hasDerivAt_id' _).fun_pow 2).const_mul k11).div_const 2)).fun_add (((hasDerivAt_id' _).const_mul k13).mul_const v)).add_const (k33 * v ^ 2 / 2)
  rw [hder.deriv]
  grind

/-- With the normal strain set to its value at zero normal stress, the derivative of the energy per volume with respect to the strain v along c is K23 u + K33 v, the stress along c. -/
theorem deriv_relaxed_energy_c_strain (k11 k12 k13 k33 u v K23 K33 : ℝ) (hk11 : 0 < k11) (hk12 : 0 < k12) (hk13 : 0 < k13)
    (hk33 : 0 < k33) (eK23 : K23 = k13 * (1 - k12 / k11)) (eK33 : K33 = k33 - k13 ^ 2 / k11) :
    deriv (fun v ↦ k11 * ((-(k12 * u + k13 * v)) / k11) ^ 2 / 2 + (-(k12 * u + k13 * v)) / k11 * (k12 * u + k13 * v) + k11 * u ^ 2 / 2 + k13 * u * v + k33 * v ^ 2 / 2) v = K23 * u + K33 * v := by
  subst eK33 eK23
  have hder : HasDerivAt (fun v ↦ k11 * ((-(k12 * u + k13 * v)) / k11) ^ 2 / 2 + (-(k12 * u + k13 * v)) / k11 * (k12 * u + k13 * v) + k11 * u ^ 2 / 2 + k13 * u * v + k33 * v ^ 2 / 2) _ v :=
    ((((((((((hasDerivAt_id' _).const_mul k13).const_add (k12 * u)).fun_neg.div_const k11).fun_pow 2).const_mul k11).div_const 2).fun_add (((((hasDerivAt_id' _).const_mul k13).const_add (k12 * u)).fun_neg.div_const k11).fun_mul (((hasDerivAt_id' _).const_mul k13).const_add (k12 * u)))).add_const (k11 * u ^ 2 / 2)).fun_add ((hasDerivAt_id' _).const_mul (k13 * u))).fun_add ((((hasDerivAt_id' _).fun_pow 2).const_mul k33).div_const 2)
  rw [hder.deriv]
  grind

/-- The in-plane stress along a minus that along c, per unit temperature change, is written as a linear combination of the expansion coefficients of the base and the grain. -/
theorem stress_difference_by_expansion_coefficients (k11 k12 k13 k33 xa xc xs K22 K23 K33 : ℝ) (hk11 : 0 < k11) (hk12 : 0 < k12)
    (hk13 : 0 < k13) (hk33 : 0 < k33) (hxa : 0 < xa) (hxc : 0 < xc) (hxs : 0 < xs)
    (eK22 : K22 = k11 - k12 ^ 2 / k11) (eK23 : K23 = k13 * (1 - k12 / k11))
    (eK33 : K33 = k33 - k13 ^ 2 / k11) :
    K22 * (xs - xa) + K23 * (xs - xc) - K23 * (xs - xa) - K33 * (xs - xc) = (K22 - K33) * xs - (K22 - K23) * xa + (K33 - K23) * xc := by
  subst eK33 eK23 eK22
  ring

/-- If K22 and K33 differ and the base has the expansion coefficient xstar, the in-plane stresses per unit temperature change along a and c are equal. -/
theorem equal_stresses_at_xstar (k11 k12 k13 k33 xa xc K22 K23 K33 xstar : ℝ) (hk11 : 0 < k11) (hk12 : 0 < k12)
    (hk13 : 0 < k13) (hk33 : 0 < k33) (hxa : 0 < xa) (hxc : 0 < xc) (hne : K33 - K22 ≠ 0)
    (eK22 : K22 = k11 - k12 ^ 2 / k11) (eK23 : K23 = k13 * (1 - k12 / k11))
    (eK33 : K33 = k33 - k13 ^ 2 / k11)
    (exstar : xstar = ((K33 - K23) * xc - (K22 - K23) * xa) / (K33 - K22)) :
    K22 * (xstar - xa) + K23 * (xstar - xc) = K23 * (xstar - xa) + K33 * (xstar - xc) := by
  subst exstar eK33 eK23 eK22
  grind

/-- For an isotropic grain, the diagonal reduced stiffness equals Ey/(1 − nu²). -/
theorem isotropic_reduced_stiffness_diagonal (Ey nu i11 i12 : ℝ) (hEy : 0 < Ey) (hnu : 0 < nu) (hne : (1 + nu) * (1 - 2 * nu) ≠ 0)
    (hne1 : i11 ≠ 0) (hne2 : 1 - nu ^ 2 ≠ 0)
    (ei11 : i11 = Ey * (1 - nu) / ((1 + nu) * (1 - 2 * nu)))
    (ei12 : i12 = Ey * nu / ((1 + nu) * (1 - 2 * nu))) :
    i11 - i12 ^ 2 / i11 = Ey / (1 - nu ^ 2) := by
  subst ei12 ei11
  grind

/-- For an isotropic grain, the off-diagonal reduced stiffness equals nu Ey/(1 − nu²). -/
theorem isotropic_reduced_stiffness_off_diagonal (Ey nu i11 i12 : ℝ) (hEy : 0 < Ey) (hnu : 0 < nu) (hne : (1 + nu) * (1 - 2 * nu) ≠ 0)
    (hne1 : i11 ≠ 0) (hne2 : 1 - nu ^ 2 ≠ 0)
    (ei11 : i11 = Ey * (1 - nu) / ((1 + nu) * (1 - 2 * nu)))
    (ei12 : i12 = Ey * nu / ((1 + nu) * (1 - 2 * nu))) :
    i12 * (1 - i12 / i11) = nu * Ey / (1 - nu ^ 2) := by
  subst ei12 ei11
  grind

end ThermalStressInAClampedTetragonal
